import Mathlib

/-!
# Folding the Kramers-Kronig kernel onto positive frequencies

The Kramers-Kronig relations link the real and imaginary parts of a linear response, such as the conductivity of a metal, through principal-value integrals over the full frequency axis. The kernel of these integrals is 1/(ω′ − w), where ω′ is the integration frequency, of either sign, and w > 0 is the frequency at which the response is evaluated. To fold an integral onto the positive half-axis, the points ω′ = x and ω′ = −x are taken together, with x > 0 and x ≠ w. The two kernel values are added if the integrated function is even in frequency, and the value at −x is subtracted from that at x if the function is odd. The theorems give this sum and this difference.
-/

open Real

namespace FoldingTheKramersKronigKernelOnto

/-- The kernel values at the frequencies x and −x add up to 2w/(x² − w²). -/
theorem kernel_sum_at_opposite_frequencies (x w : ℝ) (hx : 0 < x) (hw : 0 < w) (hne : x - w ≠ 0) (hne1 : (-x) - w ≠ 0)
    (hne2 : x ^ 2 - w ^ 2 ≠ 0) :
    1 / (x - w) + 1 / ((-x) - w) = 2 * w / (x ^ 2 - w ^ 2) := by
  field_simp
  ring

/-- The kernel value at the frequency x minus the one at −x equals 2x/(x² − w²). -/
theorem kernel_difference_at_opposite_frequencies (x w : ℝ) (hx : 0 < x) (hw : 0 < w) (hne : x - w ≠ 0) (hne1 : (-x) - w ≠ 0)
    (hne2 : x ^ 2 - w ^ 2 ≠ 0) :
    1 / (x - w) - 1 / ((-x) - w) = 2 * x / (x ^ 2 - w ^ 2) := by
  field_simp
  ring

end FoldingTheKramersKronigKernelOnto
